import Mathlib

/-!
# Capture of ions by a charged sphere: capture radii, currents and screening

Dilute ions (charge q, diffusion coefficient D) diffuse and drift steadily to a sphere of radius r1 and constant charge Q, without image force or surface barrier. The Coulomb radius is a = |qQ|/(4πεkBT), for permittivity ε and temperature T; x = a/r1.

The following expressions are taken as given. The unscreened capture radius (the radius of a neutral sphere drawing the same current) is reff = a/(1−exp(−x)) for attraction and rrep = a/(exp(x)−1) for repulsion. Around an unscreened attracting perfect sink, the density at distance r from the centre, divided by the distant density n∞, is f(r) = (1−exp(a/r−x))/(1−exp(−x)). In units of 4πDn∞, the inward diffusion current is r²·df/dr and the inward drift current is a·f. Linearised screening with Debye length l1 changes the well depth, in units of kBT, from a/r to a·exp(−(r−r1)/l1)/((1+r1/l1)·r).
-/

open Real

namespace CaptureOfIonsByACharged

/-- The capture radii for attraction and repulsion differ by the Coulomb radius. In units of the sphere's radius, reff/r1 − rrep/r1 = x. -/
theorem attractive_minus_repulsive_capture_radius_eq_coulomb_radius (x : ℝ) (hx : 0 < x) (hne : 1 - exp (-x) ≠ 0) (hne1 : exp x - 1 ≠ 0) :
    x / (1 - exp (-x)) - x / (exp x - 1) = x := by
  simp only [Real.exp_add, Real.exp_sub, Real.exp_neg]
  field_simp

/-- The ratio reff/rrep of the capture radii for attraction and repulsion is exp(x). -/
theorem attractive_to_repulsive_capture_radius_ratio_eq_exp (x : ℝ) (hx : 0 < x) (hne : x / (exp x - 1) ≠ 0) (hne1 : 1 - exp (-x) ≠ 0)
    (hne2 : exp x - 1 ≠ 0) :
    x / (1 - exp (-x)) / (x / (exp x - 1)) = exp x := by
  simp only [Real.exp_add, Real.exp_sub, Real.exp_neg]
  field_simp

/-- The capture radius for attraction exceeds the Coulomb radius by the fraction reff/a − 1 = 1/(exp(x) − 1). -/
theorem relative_excess_of_capture_radius_over_coulomb_radius (x : ℝ) (hx : 0 < x) (hne : 1 - exp (-x) ≠ 0) (hne1 : exp x - 1 ≠ 0) :
    1 / (1 - exp (-x)) - 1 = 1 / (exp x - 1) := by
  simp only [Real.exp_add, Real.exp_sub, Real.exp_neg]
  field_simp
  ring

/-- For the density profile f around an attracting perfect sink, the inward diffusion current at radius r, in units of 4πDn∞, is reff·exp(a/r − a/r1). -/
theorem diffusion_current_around_attracting_sink (r r1 a : ℝ) (hr : 0 < r) (hr1 : 0 < r1) (ha : 0 < a) (hne : 1 - exp ((-a) / r1) ≠ 0) :
    r ^ 2 * deriv (fun r ↦ (1 - exp (a / r - a / r1)) / (1 - exp ((-a) / r1))) r = a / (1 - exp ((-a) / r1)) * exp (a / r - a / r1) := by
  have hder : HasDerivAt (fun r ↦ (1 - exp (a / r - a / r1)) / (1 - exp ((-a) / r1))) _ r :=
    ((((hasDerivAt_const _ a).fun_div (hasDerivAt_id' _) (by positivity)).sub_const (a / r1)).exp.const_sub 1).div_const (1 - exp ((-a) / r1))
  rw [hder.deriv]
  field_simp
  ring

/-- For the density profile f around an attracting perfect sink, the inward diffusion and drift currents, in units of 4πDn∞, add up to reff at every radius r. -/
theorem diffusion_plus_drift_current_independent_of_radius (r r1 a : ℝ) (hr : 0 < r) (hr1 : 0 < r1) (ha : 0 < a) (hne : 1 - exp ((-a) / r1) ≠ 0) :
    r ^ 2 * deriv (fun r ↦ (1 - exp (a / r - a / r1)) / (1 - exp ((-a) / r1))) r + a * (1 - exp (a / r - a / r1)) / (1 - exp ((-a) / r1)) = a / (1 - exp ((-a) / r1)) := by
  have hder : HasDerivAt (fun r ↦ (1 - exp (a / r - a / r1)) / (1 - exp ((-a) / r1))) _ r :=
    ((((hasDerivAt_const _ a).fun_div (hasDerivAt_id' _) (by positivity)).sub_const (a / r1)).exp.const_sub 1).div_const (1 - exp ((-a) / r1))
  rw [hder.deriv]
  field_simp
  ring

/-- At the surface of the sphere, the unscreened well depth exceeds the well depth with linearised screening by a/(l1 + r1), in units of kBT. -/
theorem linearised_screening_reduction_of_surface_well_depth (r1 a l1 : ℝ) (hr1 : 0 < r1) (ha : 0 < a) (hl1 : 0 < l1) :
    a / r1 - a / ((1 + r1 / l1) * r1) = a / (l1 + r1) := by
  field_simp
  ring

end CaptureOfIonsByACharged
